import Mathlib

/-!
# Coriolis terms in the rotational constants and the inertial defect

A nonlinear molecule has nondegenerate, nonresonant normal modes with angular frequencies ωᵢ and quantum numbers vᵢ. In second order, Coriolis coupling of modes i and j shifts the energy in proportion to the bracket
(ωᵢ+ωⱼ)²(vᵢ−vⱼ)/(ωᵢ−ωⱼ) − (ωᵢ−ωⱼ)²(vᵢ+vⱼ+1)/(ωᵢ+ωⱼ).
In the first theorem, x = ωᵢ and y = ωⱼ.

For a bent symmetric triatomic, the inertial defect is I_C − I_A − I_B, formed from the effective ground-state moments of inertia, with axis C perpendicular to the molecular plane. To first order in ħ it is the sum over the symmetric modes i = 1, 2 of
ζᵢ₃²[3(σᵢ+σ₃) + (σᵢ−σ₃)²/(σᵢ+σ₃)].
Mode 3 is the antisymmetric stretch, ζᵢ₃ is the Coriolis constant about C, and σᵢ = ħ/(2ωᵢ) is the ground-state mean square of mass-weighted normal coordinate i. In the second theorem, x = σᵢ and y = σ₃.

Both expressions are taken as given.
-/

open Real

namespace CoriolisTermsInTheRotationalConstants

/-- For distinct positive frequencies, the coefficient of vᵢ + ½ in the Coriolis bracket, (ωᵢ+ωⱼ)²/(ωᵢ−ωⱼ) − (ωᵢ−ωⱼ)²/(ωᵢ+ωⱼ), equals 2ωⱼ(3ωᵢ²+ωⱼ²)/(ωᵢ²−ωⱼ²). -/
theorem coriolis_bracket_coefficient_as_single_fraction (x y : ℝ) (hx : 0 < x) (hy : 0 < y) (hne : x - y ≠ 0) (hne1 : x ^ 2 - y ^ 2 ≠ 0) :
    (x + y) ^ 2 / (x - y) - (x - y) ^ 2 / (x + y) = 2 * y * (3 * x ^ 2 + y ^ 2) / (x ^ 2 - y ^ 2) := by
  field_simp
  ring

/-- For positive mean-square amplitudes, the harmonic part 3(σᵢ+σ₃) and the Coriolis part (σᵢ−σ₃)²/(σᵢ+σ₃) of the factor multiplying ζᵢ₃² in the inertial defect add up to 4(σᵢ²+σᵢσ₃+σ₃²)/(σᵢ+σ₃). -/
theorem inertial_defect_harmonic_plus_coriolis_as_single_fraction (x y : ℝ) (hx : 0 < x) (hy : 0 < y) :
    3 * (x + y) + (x - y) ^ 2 / (x + y) = 4 * (x ^ 2 + x * y + y ^ 2) / (x + y) := by
  field_simp
  ring

end CoriolisTermsInTheRotationalConstants
